import Mathlib

/-!
# Slope and Deflection of a Wafer on a Ring

A flat, isotropic, elastic disc of radius R and uniform thickness rests on a rigid, frictionless, concentric ring of radius b < R and bends under its own weight. Thin-plate theory for small deflections is used, with load per area q, bending stiffness D and downward deflection w(r).

nu is Poisson's ratio, p = b/R, and x = b²/R². The slope is scaled as (D/(qR³)) dw/dr. In it, the coefficient ((−(3 + nu)) + 2(1 − nu)(1 − p²))/(16(1 + nu)) − (log p)/4 of the linear term comes from the condition that the edge carries no bending moment. The deflection difference between edge and center is scaled as (16(1 + nu)D/(qR⁴)) (w(R) − w(0)) and equals (3 + nu)(1 − x) + (1 + nu) x log x − (5 + nu)/4.
-/

open Real

namespace SlopeAndDeflectionOfAWafer

/-- At the ring, the formula for the scaled slope outside the ring gives the same value as the formula for the slope inside it. -/
theorem outer_slope_eq_inner_slope_at_ring (p nu : ℝ) (hp : 0 < p) (hnu : 0 < nu) :
    p ^ 3 / 16 + (((-(3 + nu)) + 2 * (1 - nu) * (1 - p ^ 2)) / (16 * (1 + nu)) - log p / 4) * p - p / 4 * log (p / p) + (p ^ 2 - p ^ 2) / (8 * p) = p ^ 3 / 16 + (((-(3 + nu)) + 2 * (1 - nu) * (1 - p ^ 2)) / (16 * (1 + nu)) - log p / 4) * p := by
  norm_num

/-- The derivative of the scaled deflection difference between edge and center with respect to x is −2 + (1 + nu) log x. -/
theorem deriv_edge_center_deflection_difference (x nu : ℝ) (hx : 0 < x) (hnu : 0 < nu) :
    deriv (fun x ↦ (3 + nu) * (1 - x) + (1 + nu) * x * log x - (5 + nu) / 4) x = (-2) + (1 + nu) * log x := by
  have hder : HasDerivAt (fun x ↦ (3 + nu) * (1 - x) + (1 + nu) * x * log x - (5 + nu) / 4) _ x :=
    ((((hasDerivAt_id' _).const_sub 1).const_mul (3 + nu)).fun_add (((hasDerivAt_id' _).const_mul (1 + nu)).fun_mul ((hasDerivAt_id' _).log (by positivity)))).sub_const ((5 + nu) / 4)
  rw [hder.deriv]
  field_simp
  ring

end SlopeAndDeflectionOfAWafer
